import Mathlib

/-!
# Oxide islands on aluminium: coverage and height from two emission angles

Flat-topped oxide islands of one height d cover a fraction f of an aluminium surface; the rest is bare metal. Al 2p photoelectrons travel in straight lines and have the same attenuation length λ in the oxide for both the oxide and the metal signal. Side walls and shadowing are neglected. X = exp(−d/λ) is the fraction of the metal signal that passes through an island at normal emission.

Let r be the oxide-to-metal intensity ratio divided by that of thick oxide to bare metal. ys1 and ys2 are the model's values of r/(1 + r) at 0° and 60° from the surface normal. u1 and u2 are the measured values of r at these angles, v1 and v2 the corresponding r/(1 + r), and XX = v2/v1 − 1 is the value of X inferred from them.
-/

open Real

namespace OxideIslandsOnAluminiumCoverageAnd

/-- The fraction X of the metal signal that passes through an island at normal emission equals ys2/ys1 − 1. -/
theorem island_transmission_from_two_angles (f X ys1 ys2 : ℝ) (hf : 0 < f) (hX : 0 < X) (hne : ys1 ≠ 0) (eys1 : ys1 = f * (1 - X))
    (eys2 : ys2 = f * (1 - X ^ 2)) :
    ys2 / ys1 - 1 = X := by
  subst eys2 eys1
  grind

/-- The fraction f of the surface covered by oxide equals ys1²/(2·ys1 − ys2). -/
theorem oxide_coverage_from_two_angles (f X ys1 ys2 : ℝ) (hf : 0 < f) (hX : 0 < X) (hne : 2 * ys1 - ys2 ≠ 0)
    (eys1 : ys1 = f * (1 - X)) (eys2 : ys2 = f * (1 - X ^ 2)) :
    ys1 ^ 2 / (2 * ys1 - ys2) = f := by
  subst eys2 eys1
  grind

/-- The inferred island height in units of the attenuation length, −ln XX, has the derivative (1 + XX)/XX · (1 − v1) with respect to ln u1 at fixed u2. -/
theorem island_height_sensitivity_to_normal_emission_ratio (u1 u2 v1 v2 XX : ℝ) (hu1 : 0 < u1) (hu2 : 0 < u2) (hne : XX ≠ 0)
    (ev1 : v1 = u1 / (1 + u1)) (ev2 : v2 = u2 / (1 + u2)) (eXX : XX = v2 / v1 - 1) :
    u1 * deriv (fun u1 ↦ -log (u2 / (1 + u2) / (u1 / (1 + u1)) - 1)) u1 = (1 + XX) / XX * (1 - v1) := by
  subst eXX ev2 ev1
  have hder : HasDerivAt (fun u1 ↦ -log (u2 / (1 + u2) / (u1 / (1 + u1)) - 1)) _ u1 :=
    ((((hasDerivAt_const _ (u2 / (1 + u2))).fun_div ((hasDerivAt_id' _).fun_div ((hasDerivAt_id' _).const_add 1) (by positivity)) (by positivity)).sub_const 1).log (by positivity)).fun_neg
  rw [hder.deriv]
  field_simp
  ring

end OxideIslandsOnAluminiumCoverageAnd
